import Mathlib

/-!
# Zero-growth curve of silicon in SiCl₄, SiCl₂, HCl and H₂ with added HCl

Pure solid silicon is in equilibrium with an ideal gas of SiCl₄, SiCl₂, HCl and H₂, at pressures p₄, p₂, z and hh. The equilibrium constants are k1 = z⁴/(p₄·hh²) and k3 = z²/(p₂·hh). Amounts are expressed as pressures, Nk_BT/V. The saturated gas holds silicon S = p₄ + p₂ and chlorine C = z + 4p₄ + 2p₂.

The reduced variables are u = z/(k3·hh), sig = S/(k3·hh), gam = C/(k3·hh) and lam = k3³·hh/k1. A feed of SiCl₄ (amount s) and added HCl (amount x) has C = 4s + x and deposits silicon D = s − S, negative for etching. With xi = x/(k3·hh) < 1/8, the deposit vanishes at u = 1/4 ± d, where d = √((1/8 − xi)/2) is the half-width in u of the growth interval. All variables in the theorems are positive.
-/

open Real

namespace ZeroGrowthCurveOfSiliconIn

/-- At HCl pressure z = k3·hh·u, the silicon total z⁴/(k1·hh²) + z²/(k3·hh) of the saturated gas equals k3·hh·(u² + lam·u⁴), with lam = k3³·hh/k1. -/
theorem silicon_total_in_reduced_variables (u hh k1 k3 : ℝ) (hu : 0 < u) (hhh : 0 < hh) (hk1 : 0 < k1) (hk3 : 0 < k3) :
    (k3 * hh * u) ^ 4 / (k1 * hh ^ 2) + (k3 * hh * u) ^ 2 / (k3 * hh) = k3 * hh * (u ^ 2 + k3 ^ 3 * hh / k1 * u ^ 4) := by
  field_simp
  ring

/-- The reduced silicon total sig = u² + lam·u⁴ and the reduced chlorine total gam = u + 2u² + 4·lam·u⁴ satisfy 4·sig = gam − u + 2u². -/
theorem silicon_chlorine_identity_without_quartic_term (u lam gam sig : ℝ) (hu : 0 < u) (hlam : 0 < lam)
    (egam : gam = u + 2 * u ^ 2 + 4 * lam * u ^ 4) (esig : sig = u ^ 2 + lam * u ^ 4) :
    4 * sig = gam - u + 2 * u ^ 2 := by
  subst esig egam
  ring

/-- The reduced deposit, which is the reduced SiCl₄ feed (gam − xi)/4 minus the reduced silicon total sig of the saturated gas, equals (u − 2u² − xi)/4. -/
theorem reduced_deposit_in_terms_of_hcl (u lam xi gam sig : ℝ) (hu : 0 < u) (hlam : 0 < lam) (hxi : 0 < xi)
    (egam : gam = u + 2 * u ^ 2 + 4 * lam * u ^ 4) (esig : sig = u ^ 2 + lam * u ^ 4) :
    (gam - xi) / 4 - sig = (u - 2 * u ^ 2 - xi) / 4 := by
  subst esig egam
  ring

/-- The reduced silicon total u² + lam·u⁴ at u = 1/4 + d exceeds its value at u = 1/4 − d by d·(1 + lam·(1/8 + 2d²)). -/
theorem reduced_width_of_growth_interval (lam d : ℝ) (hlam : 0 < lam) (hd : 0 < d) :
    (1 / 4 + d) ^ 2 + lam * (1 / 4 + d) ^ 4 - (1 / 4 - d) ^ 2 - lam * (1 / 4 - d) ^ 4 = d * (1 + lam * (1 / 8 + 2 * d ^ 2)) := by
  ring

end ZeroGrowthCurveOfSiliconIn
